import Mathlib

/-!
# Sliding speed of diamonds on a rotating pad conditioner

A rigid conditioner disc of radius a, set with point-like diamonds, presses on a rigid polishing pad. Pad and disc turn about fixed vertical axes a distance cs apart, with angular velocities Om > 0 and w, counter-clockwise positive; D = Om − w. A diamond's position (x, y) is measured from the disc centre along non-rotating axes, with x pointing away from the pad centre. Its sliding velocity, pad velocity minus diamond velocity, is (−D·y, Om·cs + D·x).

Averaged equally over the diamonds touching the pad, the squared sliding speed is Om²·cs² + 2·Om·D·cs·xb + D²·r2s, where xb is the mean of x and r2s the mean of x² + y². For an evenly covered disc lying wholly on the pad, xb = 0 and r2s = a²/2. These expressions are taken as given; the theorems are algebra and calculus steps on them.
-/

open Real

namespace SlidingSpeedOfDiamondsOnA

/-- For D ≠ 0, the squared sliding speed at (x, y) equals D² times the squared distance from the point (−Om·cs/D, 0). -/
theorem sliding_speed_sq_eq_mismatch_sq_mul_distance_sq (Om cs x y D : ℝ) (hOm : 0 < Om) (hcs : 0 < cs) (hne : D ≠ 0) :
    (D * y) ^ 2 + (Om * cs + D * x) ^ 2 = D ^ 2 * ((x + Om * cs / D) ^ 2 + y ^ 2) := by
  field_simp
  ring

/-- The mean-square speed Om²·cs² + D²·a²/2 of an evenly covered disc wholly on the pad equals Om²·cs²·(1 + ε²/2), with the dimensionless mismatch ε = D·a/(Om·cs). -/
theorem mean_square_speed_in_dimensionless_mismatch (Om cs a D : ℝ) (hOm : 0 < Om) (hcs : 0 < cs) (ha : 0 < a) :
    Om ^ 2 * cs ^ 2 * (1 + (D * a / (Om * cs)) ^ 2 / 2) = Om ^ 2 * cs ^ 2 + D ^ 2 * a ^ 2 / 2 := by
  field_simp

/-- For an evenly covered disc wholly on the pad, the derivative of the mean-square speed with respect to the disc's angular velocity w vanishes at w = Om. -/
theorem mean_square_speed_stationary_at_equal_rates (Om cs a : ℝ) (hOm : 0 < Om) (hcs : 0 < cs) (ha : 0 < a) :
    deriv (fun w ↦ Om ^ 2 * cs ^ 2 + (Om - w) ^ 2 * a ^ 2 / 2) Om = 0 := by
  have hder : HasDerivAt (fun w ↦ Om ^ 2 * cs ^ 2 + (Om - w) ^ 2 * a ^ 2 / 2) _ Om :=
    (((((hasDerivAt_id' _).const_sub Om).fun_pow 2).mul_const (a ^ 2)).div_const 2).const_add (Om ^ 2 * cs ^ 2)
  rw [hder.deriv]
  ring

/-- For diamonds with centroid coordinate xb and second moment r2s > 0, the mean-square speed equals Om²·cs²·(1 − xb²/r2s) plus r2s·(D + Om·cs·xb/r2s)². -/
theorem mean_square_speed_completed_square_in_mismatch (Om cs D xb r2s : ℝ) (hOm : 0 < Om) (hcs : 0 < cs) (hr2s : 0 < r2s) :
    Om ^ 2 * cs ^ 2 + 2 * Om * D * cs * xb + D ^ 2 * r2s = Om ^ 2 * cs ^ 2 * (1 - xb ^ 2 / r2s) + r2s * (D + Om * cs * xb / r2s) ^ 2 := by
  field_simp
  ring

end SlidingSpeedOfDiamondsOnA
